import Mathlib

/-!
# Capacitance of a depletion layer with a deep acceptor level

A reverse-biased contact on n-type silicon has a depletion layer of width x. A deep acceptor level of density nt is filled within the distance la of the depletion edge and empty nearer the contact. The net positive charge density, divided by the elementary charge q, is therefore nb in the filled part and nb + nt in the empty part. The length la stays fixed as x varies. In the depletion approximation, nb·x + nt·(x − la) is the charge per area divided by q, and nb·x²/2 + nt·(x − la)²/2 is the potential drop times ε/q, with ε the permittivity.

For a small signal, r = nt/nb and l is la divided by the depletion width. The charge added on the level is r·hh times that added at the depletion edge. The response factor hh is taken as real and positive here.
-/

open Real

namespace CapacitanceOfADepletionLayerWith

/-- The derivative of the depletion charge with respect to the depletion width, divided by that of the potential drop (both scaled as above), is (1/x)·(1 + nt/nb) / (1 + (nt/nb)·(1 − la/x)). This is the static capacitance per area divided by ε. -/
theorem static_capacitance_with_deep_acceptor (nb nt x la : ℝ) (hnb : 0 < nb) (hnt : 0 < nt) (hx : 0 < x) (hla : 0 < la)
    (hne : deriv (fun x ↦ nb * x ^ 2 / 2 + nt * (x - la) ^ 2 / 2) x ≠ 0)
    (hne1 : 1 + nt / nb * (1 - la / x) ≠ 0) :
    deriv (fun x ↦ nb * x + nt * (x - la)) x / deriv (fun x ↦ nb * x ^ 2 / 2 + nt * (x - la) ^ 2 / 2) x = 1 / x * (1 + nt / nb) / (1 + nt / nb * (1 - la / x)) := by
  have hder1 : HasDerivAt (fun x ↦ nb * x + nt * (x - la)) _ x :=
    ((hasDerivAt_id' _).const_mul nb).fun_add (((hasDerivAt_id' _).sub_const la).const_mul nt)
  have hder2 : HasDerivAt (fun x ↦ nb * x ^ 2 / 2 + nt * (x - la) ^ 2 / 2) _ x :=
    ((((hasDerivAt_id' _).fun_pow 2).const_mul nb).div_const 2).fun_add (((((hasDerivAt_id' _).sub_const la).fun_pow 2).const_mul nt).div_const 2)
  rw [hder1.deriv, hder2.deriv]
  field_simp
  ring

/-- The capacitance relative to its value without the level, (1 + r·hh) / (1 + r·hh·(1 − l)), has the derivative l·hh with respect to the density ratio r at r = 0. -/
theorem capacitance_ratio_deriv_at_zero_acceptor_density (l hh : ℝ) (hl : 0 < l) (hhh : 0 < hh) (hne : 1 + 0 * hh * (1 - l) ≠ 0) :
    deriv (fun r ↦ (1 + r * hh) / (1 + r * hh * (1 - l))) 0 = l * hh := by
  have hder : HasDerivAt (fun r ↦ (1 + r * hh) / (1 + r * hh * (1 - l))) _ 0 :=
    (((hasDerivAt_id' _).mul_const hh).const_add 1).fun_div ((((hasDerivAt_id' _).mul_const hh).mul_const (1 - l)).const_add 1) (by positivity)
  rw [hder.deriv]
  ring

end CapacitanceOfADepletionLayerWith
